import Mathlib

/-!
# Buckling of a microbeam: clamped versus pinned ends

A uniform, initially straight, linearly elastic beam is clamped at both ends and compressed, with small strains and slopes. It has length L, thickness t, width b, Young's modulus Y and second moment of area Im = b·t³/12. Under a compressive load P, its deflection w at position x obeys Y·Im·w'''' + P·w'' = 0. With wavenumber k = √(P/(Y·Im)), the solution clamped at x = 0 is w = c1·(1 − cos kx) + c2·(kx − sin kx), with constant coefficients c1 and c2.

The buckling loads are taken as given: Pc = 4π²·Y·Im/L² for clamped ends and Pp = π²·Y·Im/L² for pinned ends, whose mode is sin(πx/L). The corresponding threshold compressive strains are ec and ep, each being the load divided by the axial stiffness Y·b·t. Clamping requires zero deflection and zero slope at the ends.
-/

open Real

namespace BucklingOfAMicrobeamClampedVersus

/-- The pinned-end buckling load Pp divided by the axial stiffness Y·b·t equals the strain ep = π²t²/(12L²). -/
theorem pinned_load_gives_threshold_strain (L t b Y Im Pp ep : ℝ) (hL : 0 < L) (ht : 0 < t) (hb : 0 < b) (hY : 0 < Y)
    (eIm : Im = b * t ^ 3 / 12) (ePp : Pp = π ^ 2 * Y * Im / L ^ 2)
    (eep : ep = π ^ 2 * t ^ 2 / (12 * L ^ 2)) :
    Pp / (Y * b * t) = ep := by
  subst eep ePp eIm
  field_simp

/-- The pinned-end mode sin(πx/L) has slope π/L at the end x = 0, where a clamp would require zero slope. -/
theorem pinned_mode_slope_at_origin (L : ℝ) (hL : 0 < L) :
    deriv (fun x ↦ sin (π * x / L)) 0 = π / L := by
  have hder : HasDerivAt (fun x ↦ sin (π * x / L)) _ 0 :=
    (((hasDerivAt_id' _).const_mul π).div_const L).sin
  rw [hder.deriv]
  norm_num

/-- For positive k, c1 and c2, the deflection c1·(1 − cos kx) + c2·(kx − sin kx) vanishes at x = 0. -/
theorem clamped_shape_deflection_zero_at_origin (k c1 c2 : ℝ) (hk : 0 < k) (hc1 : 0 < c1) (hc2 : 0 < c2) :
    c1 * (1 - cos (k * 0)) + c2 * (k * 0 - sin (k * 0)) = 0 := by
  norm_num

/-- For positive k, c1 and c2, the deflection c1·(1 − cos kx) + c2·(kx − sin kx) has zero slope at x = 0. -/
theorem clamped_shape_slope_zero_at_origin (k c1 c2 : ℝ) (hk : 0 < k) (hc1 : 0 < c1) (hc2 : 0 < c2) :
    deriv (fun x ↦ c1 * (1 - cos (k * x)) + c2 * (k * x - sin (k * x))) 0 = 0 := by
  have hder : HasDerivAt (fun x ↦ c1 * (1 - cos (k * x)) + c2 * (k * x - sin (k * x))) _ 0 :=
    ((((hasDerivAt_id' _).const_mul k).cos.const_sub 1).const_mul c1).fun_add ((((hasDerivAt_id' _).const_mul k).fun_sub ((hasDerivAt_id' _).const_mul k).sin).const_mul c2)
  rw [hder.deriv]
  norm_num

/-- For positive x, k, c1 and c2, the slope of the deflection c1·(1 − cos kx) + c2·(kx − sin kx), divided by k, equals c1·sin kx + c2·(1 − cos kx). -/
theorem clamped_shape_slope_over_wavenumber (x k c1 c2 : ℝ) (hx : 0 < x) (hk : 0 < k) (hc1 : 0 < c1) (hc2 : 0 < c2) :
    deriv (fun x ↦ c1 * (1 - cos (k * x)) + c2 * (k * x - sin (k * x))) x / k = c1 * sin (k * x) + c2 * (1 - cos (k * x)) := by
  have hder : HasDerivAt (fun x ↦ c1 * (1 - cos (k * x)) + c2 * (k * x - sin (k * x))) _ x :=
    ((((hasDerivAt_id' _).const_mul k).cos.const_sub 1).const_mul c1).fun_add ((((hasDerivAt_id' _).const_mul k).fun_sub ((hasDerivAt_id' _).const_mul k).sin).const_mul c2)
  rw [hder.deriv]
  field_simp

/-- The clamped-end buckling load Pc divided by the axial stiffness Y·b·t equals the strain ec = π²t²/(3L²). -/
theorem clamped_load_gives_threshold_strain (L t b Y Im Pc ec : ℝ) (hL : 0 < L) (ht : 0 < t) (hb : 0 < b) (hY : 0 < Y)
    (eIm : Im = b * t ^ 3 / 12) (ePc : Pc = 4 * π ^ 2 * Y * Im / L ^ 2)
    (eec : ec = π ^ 2 * t ^ 2 / (3 * L ^ 2)) :
    Pc / (Y * b * t) = ec := by
  subst eec ePc eIm
  field_simp
  ring

/-- The clamped-end threshold strain ec = π²t²/(3L²) is four times the pinned-end threshold strain ep = π²t²/(12L²). -/
theorem clamped_threshold_is_four_times_pinned (L t ec ep : ℝ) (hL : 0 < L) (ht : 0 < t) (eec : ec = π ^ 2 * t ^ 2 / (3 * L ^ 2))
    (eep : ep = π ^ 2 * t ^ 2 / (12 * L ^ 2)) :
    ec / ep = 4 := by
  subst eep eec
  field_simp
  ring

end BucklingOfAMicrobeamClampedVersus
